import Mathlib

/-!
# Box Model of the F Plus Centre

An F⁺ centre in MgO or CaO is a vacant oxygen site that holds one electron. The electron is modelled as a free particle in a box with infinitely high walls, either a sphere or a cube. For the sphere, x is the wave number times the radius, and the levels with angular momentum l = 1 lie at the positive zeros of the wall function sin x − x cos x. For the cube, al is the lattice constant of the crystal and d is a positive offset that stays fixed when al changes, so that the edge is al + d. The transition energy E between the two lowest levels of the cube is proportional to 1/(al + d)²; its constant prefactor is left out. The local exponent is −d ln E / d ln al, written as −al times the derivative of ln E with respect to al.
-/

open Real

namespace BoxModelOfTheFPlus

/-- For positive x, the derivative of the wall function sin x − x cos x with respect to x is x sin x. -/
theorem deriv_spherical_wall_function (x : ℝ) (hx : 0 < x) :
    deriv (fun x ↦ sin x - x * cos x) x = x * sin x := by
  have hder : HasDerivAt (fun x ↦ sin x - x * cos x) _ x :=
    (hasDerivAt_id' _).sin.fun_sub ((hasDerivAt_id' _).fun_mul (hasDerivAt_id' _).cos)
  rw [hder.deriv]
  ring

/-- For a transition energy proportional to 1/(al + d)² with fixed offset d, the local exponent is 2 al/(al + d). -/
theorem local_exponent_of_cube_with_offset (al d : ℝ) (hal : 0 < al) (hd : 0 < d) :
    (-al) * deriv (fun al ↦ log (1 / (al + d) ^ 2)) al = 2 * al / (al + d) := by
  have hder : HasDerivAt (fun al ↦ log (1 / (al + d) ^ 2)) _ al :=
    ((hasDerivAt_const _ 1).fun_div (((hasDerivAt_id' _).add_const d).fun_pow 2) (by positivity)).log (by positivity)
  rw [hder.deriv]
  field_simp
  ring

end BoxModelOfTheFPlus
